import Mathlib

/-!
# Transmission of a deep trench in free-molecular flow: hop distribution and steps toward the bounds

Particles in steady free-molecular flow enter an infinitely long trench whose parallel walls re-emit them by the cosine law; the bottom absorbs them. Lengths are in units of the trench width; Ls is the aspect ratio, depth/width. One wall-to-wall hop changes the depth by u, with probability density G(u) = 1/(2(1+u²)^(3/2)). A hop exceeds the distance x in a chosen direction with probability E(x) = (1 − x/√(1+x²))/2, whose integral from x to infinity is P(x) = (√(1+x²) − x)/2.

The transmission probability is the minimum of ∫₀^∞ 2G(u)S(u) du over wall-flux profiles f (one above the mouth, zero below the bottom), where S(u) = ∫[f(y) − f(y+u)]² dy. Cauchy–Schwarz gives the lower bound ∫₀^∞ u²/((Ls+u)(1+u²)^(3/2)) du; a linear ramp f gives an upper bound. The theorems are supporting calculus and algebra steps.
-/

open Real

namespace TransmissionOfADeepTrenchIn

/-- For u > 0, the derivative of u/√(1+u²) with respect to u is 1/(1+u²)^(3/2), which is twice the hop density G(u). -/
theorem antiderivative_of_twice_hop_density (u : ℝ) (hu : 0 < u) :
    deriv (fun u ↦ u / √(1 + u ^ 2)) u = 1 / (√(1 + u ^ 2)) ^ 3 := by
  have hder : HasDerivAt (fun u ↦ u / √(1 + u ^ 2)) _ u :=
    (hasDerivAt_id' _).fun_div ((((hasDerivAt_id' _).fun_pow 2).const_add 1).sqrt (by positivity)) (by positivity)
  rw [hder.deriv]
  field_simp
  rw [Real.sq_sqrt (by positivity)]
  ring

/-- The derivative of P(x) = (√(1+x²) − x)/2 with respect to x is −E(x), minus the probability that a hop exceeds x in a chosen direction. -/
theorem deriv_integrated_hop_tail_eq_neg_hop_tail (x : ℝ) (hne : √(1 + x ^ 2) ≠ 0) :
    deriv (fun x ↦ (√(1 + x ^ 2) - x) / 2) x = (-(1 - x / √(1 + x ^ 2))) / 2 := by
  have hder : HasDerivAt (fun x ↦ (√(1 + x ^ 2) - x) / 2) _ x :=
    (((((hasDerivAt_id' _).fun_pow 2).const_add 1).sqrt (by positivity)).fun_sub (hasDerivAt_id' _)).div_const 2
  rw [hder.deriv]
  ring

/-- For positive u and Ls, the rational factor u²/((Ls+u)(1+u²)) of the lower-bound integrand equals the sum of Ls²/(Ls+u) and (u−Ls)/(1+u²), divided by 1+Ls². -/
theorem lower_bound_integrand_partial_fractions (u Ls : ℝ) (hu : 0 < u) (hLs : 0 < Ls) :
    u ^ 2 / ((Ls + u) * (1 + u ^ 2)) = (Ls ^ 2 / (Ls + u) + (u - Ls) / (1 + u ^ 2)) / (1 + Ls ^ 2) := by
  field_simp
  ring

/-- For a positive hop u and aspect ratio Ls, the squares of Ls+u and Ls·u−1 add up to (1+Ls²)(1+u²). -/
theorem sum_of_squares_identity_for_lower_bound (u Ls : ℝ) (hu : 0 < u) (hLs : 0 < Ls) :
    (Ls + u) ^ 2 + (Ls * u - 1) ^ 2 = (1 + Ls ^ 2) * (1 + u ^ 2) := by
  ring

/-- For positive u and Ls, the difference between u²/Ls and u − Ls/3 equals (u − Ls/2)²/Ls + Ls/12. Here u − Ls/3 is the expression for S(u) of the linear ramp for hops u ≥ Ls. -/
theorem ramp_long_hop_gap_eq_square_plus_constant (u Ls : ℝ) (hu : 0 < u) (hLs : 0 < Ls) :
    u ^ 2 / Ls - u + Ls / 3 = (u - Ls / 2) ^ 2 / Ls + Ls / 12 := by
  field_simp
  ring

end TransmissionOfADeepTrenchIn
